import Mathlib

/-!
# Sideward depletion of a silicon wafer: potential and error sensitivities

An n-type silicon wafer of thickness L carries a diode, with a p⁺ layer on one face, and a drift structure, with p⁺ layers on both faces at equal potential. The donors are uniform and fully ionised, depleted silicon holds no free carriers, and all p⁺ junctions have the same built-in voltage.

k is qN/ε, with elementary charge q, donor density N and permittivity ε. The reverse voltages at full depletion are a for the diode and b for the drift structure. f = (a − b)/L² is the donor density divided by 8ε/(3q). g is the band bending (applied plus built-in voltage) across each junction of the drift structure at full depletion.

In the first theorem x is the depth from one face. In the last, x is the extra wafer thickness under the diode, and L is the thickness at the drift structure.
-/

open Real

namespace SidewardDepletionOfASiliconWafer

/-- In the fully depleted drift structure, the potential relative to the faces, k x (L − x)/2, equals its mid-depth value k L²/8 minus a term quadratic in the distance from mid-depth. -/
theorem potential_eq_parabola_about_mid_depth (x L k : ℝ) (hx : 0 < x) (hL : 0 < L) (hk : 0 < k) :
    k * x * (L - x) / 2 = k * L ^ 2 / 8 - k * (x - L / 2) ^ 2 / 2 := by
  ring

/-- The relative sensitivities of the inferred donor density to the two full-depletion voltages have squares that add up to 2/(a − b)². -/
theorem sum_sq_relative_sensitivities_of_density_to_voltages (L a b f : ℝ) (hL : 0 < L) (ha : 0 < a) (hb : 0 < b) (hne : f ≠ 0)
    (hne1 : (a - b) ^ 2 ≠ 0) (ef : f = (a - b) / L ^ 2) :
    (deriv (fun a ↦ (a - b) / L ^ 2) a / f) ^ 2 + (deriv (fun b ↦ (a - b) / L ^ 2) b / f) ^ 2 = 2 / (a - b) ^ 2 := by
  subst ef
  have hder1 : HasDerivAt (fun a ↦ (a - b) / L ^ 2) _ a :=
    ((hasDerivAt_id' _).sub_const b).div_const (L ^ 2)
  have hder2 : HasDerivAt (fun b ↦ (a - b) / L ^ 2) _ b :=
    ((hasDerivAt_id' _).const_sub a).div_const (L ^ 2)
  rw [hder1.deriv, hder2.deriv]
  field_simp
  ring

/-- The derivative of the inferred donor density with respect to the wafer thickness, divided by the density itself, is −2/L. -/
theorem relative_sensitivity_of_density_to_thickness (L a b f : ℝ) (hL : 0 < L) (ha : 0 < a) (hb : 0 < b) (hne : f ≠ 0)
    (ef : f = (a - b) / L ^ 2) :
    deriv (fun L ↦ (a - b) / L ^ 2) L / f = (-2) / L := by
  subst ef
  have hder : HasDerivAt (fun L ↦ (a - b) / L ^ 2) _ L :=
    (hasDerivAt_const _ (a - b)).fun_div ((hasDerivAt_id' _).fun_pow 2) (by positivity)
  rw [hder.deriv]
  grind

/-- The error of the inferred built-in voltage, 4g((1 + x/L)² − 1)/3, has the derivative 8g/(3L) with respect to the extra thickness x at x = 0. -/
theorem deriv_built_in_voltage_error_at_zero_extra_thickness (L g : ℝ) (hL : 0 < L) (hg : 0 < g) :
    deriv (fun x ↦ 4 * g * ((1 + x / L) ^ 2 - 1) / 3) 0 = 8 * g / (3 * L) := by
  have hder : HasDerivAt (fun x ↦ 4 * g * ((1 + x / L) ^ 2 - 1) / 3) _ 0 :=
    ((((((hasDerivAt_id' _).div_const L).const_add 1).fun_pow 2).sub_const 1).const_mul (4 * g)).div_const 3
  rw [hder.deriv]
  ring

end SidewardDepletionOfASiliconWafer
